import Mathlib

/-!
# Depolarisation field and screening charge of a short-circuited ferroelectric film

A ferroelectric film of thickness sd, without free charge, has uniform polarisation sP normal to its faces and relative background permittivity sb. It lies between identical short-circuited Thomas–Fermi electrodes of screening length sL and relative permittivity se; s0 is the vacuum permittivity. These six quantities are positive. Potential and displacement are continuous at the interfaces.

The resulting depolarisation field, taken as a hypothesis, is Es = −2·sL·sP/(s0·(se·sd + 2·sL·sb)), signed along the polarisation. The length sd0 is 2·sL·sb/se, and seta = sd0/(sd + sd0) is the uncompensated fraction of the bound surface charge. Ds = (1 − seta)·sP is the short-circuit displacement, equal to the screening charge per area.

For electrode charges ±sig per area and fixed polarisation, the energy per area is taken as W(sig) = (sig − sP)²·sd/(2·s0·sb) + sL·sig²/(s0·se), the first term belonging to the film, the second to both electrodes.
-/

open Real

namespace DepolarisationFieldAndScreeningChargeOf

/-- The depolarisation field at short circuit is the fraction seta of the unscreened field −sP/(s0·sb). -/
theorem depolarisation_field_eq_fraction_of_unscreened_field (sd sL sb se sP s0 Es sd0 seta : ℝ) (hsd : 0 < sd) (hsL : 0 < sL) (hsb : 0 < sb)
    (hse : 0 < se) (hsP : 0 < sP) (hs0 : 0 < s0)
    (eEs : Es = (-2) * sL * sP / (s0 * (se * sd + 2 * sL * sb)))
    (esd0 : sd0 = 2 * sL * sb / se) (eseta : seta = sd0 / (sd + sd0)) :
    Es = (-seta) * sP / (s0 * sb) := by
  subst eseta esd0 eEs
  field_simp

/-- At short circuit, the displacement s0·sb·Es + sP in the film equals Ds = (1 − seta)·sP. -/
theorem short_circuit_displacement_eq_compensated_polarisation (sd sL sb se sP s0 sd0 seta Ds Es : ℝ) (hsd : 0 < sd) (hsL : 0 < sL) (hsb : 0 < sb)
    (hse : 0 < se) (hsP : 0 < sP) (hs0 : 0 < s0) (esd0 : sd0 = 2 * sL * sb / se)
    (eseta : seta = sd0 / (sd + sd0)) (eDs : Ds = (1 - seta) * sP)
    (eEs : Es = (-2) * sL * sP / (s0 * (se * sd + 2 * sL * sb))) :
    s0 * sb * Es + sP = Ds := by
  subst eEs eDs eseta esd0
  field_simp
  ring

/-- The energy per area s0·sb·Es²·sd/2 stored in the film at short circuit equals seta² times the unscreened value sP²·sd/(2·s0·sb). -/
theorem film_energy_eq_fraction_squared_times_unscreened_energy (sd sL sb se sP s0 Es sd0 seta : ℝ) (hsd : 0 < sd) (hsL : 0 < sL) (hsb : 0 < sb)
    (hse : 0 < se) (hsP : 0 < sP) (hs0 : 0 < s0)
    (eEs : Es = (-2) * sL * sP / (s0 * (se * sd + 2 * sL * sb)))
    (esd0 : sd0 = 2 * sL * sb / se) (eseta : seta = sd0 / (sd + sd0)) :
    s0 * sb * Es ^ 2 * sd / 2 = seta ^ 2 * sP ^ 2 * sd / (2 * s0 * sb) := by
  subst eseta esd0 eEs
  field_simp

/-- The derivative of the energy per area W with respect to the electrode charge per area sig is the voltage across the film, (sig − sP)·sd/(s0·sb), plus the voltage across the two screening layers, 2·sL·sig/(s0·se). -/
theorem energy_deriv_wrt_charge_eq_sum_of_voltage_drops (sd sL sb se sP s0 sig : ℝ) (hsd : 0 < sd) (hsL : 0 < sL) (hsb : 0 < sb) (hse : 0 < se)
    (hsP : 0 < sP) (hs0 : 0 < s0) :
    deriv (fun sig ↦ (sig - sP) ^ 2 * sd / (2 * s0 * sb) + sL * sig ^ 2 / (s0 * se)) sig = (sig - sP) / (s0 * sb) * sd + 2 * sL * sig / (s0 * se) := by
  have hder : HasDerivAt (fun sig ↦ (sig - sP) ^ 2 * sd / (2 * s0 * sb) + sL * sig ^ 2 / (s0 * se)) _ sig :=
    (((((hasDerivAt_id' _).sub_const sP).fun_pow 2).mul_const sd).div_const (2 * s0 * sb)).fun_add ((((hasDerivAt_id' _).fun_pow 2).const_mul sL).div_const (s0 * se))
  rw [hder.deriv]
  ring

/-- The derivative of the energy per area W with respect to sig vanishes at the short-circuit screening charge Ds = (1 − seta)·sP. -/
theorem energy_stationary_at_short_circuit_charge (sd sL sb se sP s0 sd0 seta Ds : ℝ) (hsd : 0 < sd) (hsL : 0 < sL) (hsb : 0 < sb)
    (hse : 0 < se) (hsP : 0 < sP) (hs0 : 0 < s0) (esd0 : sd0 = 2 * sL * sb / se)
    (eseta : seta = sd0 / (sd + sd0)) (eDs : Ds = (1 - seta) * sP) :
    deriv (fun sig ↦ (sig - sP) ^ 2 * sd / (2 * s0 * sb) + sL * sig ^ 2 / (s0 * se)) Ds = 0 := by
  subst eDs eseta esd0
  have hder : HasDerivAt (fun sig ↦ (sig - sP) ^ 2 * sd / (2 * s0 * sb) + sL * sig ^ 2 / (s0 * se)) _ ((1 - 2 * sL * sb / se / (sd + 2 * sL * sb / se)) * sP) :=
    (((((hasDerivAt_id' _).sub_const sP).fun_pow 2).mul_const sd).div_const (2 * s0 * sb)).fun_add ((((hasDerivAt_id' _).fun_pow 2).const_mul sL).div_const (s0 * se))
  rw [hder.deriv]
  field_simp
  ring

end DepolarisationFieldAndScreeningChargeOf
